import Mathlib

/-!
# Transfer function of a heated die for one cosine mode of the surface flux

A rectangular die of thickness t and uniform thermal conductivity k conducts heat steadily, without internal heating and with adiabatic side faces. Heat enters at the surface z = 0 and leaves through the back face z = t to a heat sink, with heat transfer coefficient g. The depth z points into the die. For one cosine mode of the flux with lateral wavenumber s > 0, the temperature amplitude above the heat sink, per unit flux amplitude entering the surface, is

θ(z) = [k s cosh(s(t − z)) + g sinh(s(t − z))] / [k s (k s sinh(s t) + g cosh(s t))].

Gs is the transfer function at wavenumber s, from flux amplitude to surface temperature amplitude:

Gs = [k s + g tanh(s t)] / [k s (k s tanh(s t) + g)].
-/

open Real

namespace TransferFunctionOfAHeatedDie

/-- The temperature profile θ(z) of the mode has a conductive flux −k θ′(0) into the die equal to 1 at the heated surface. -/
theorem surface_flux_eq_one (s t k g : ℝ) (hs : 0 < s) (ht : 0 < t) (hk : 0 < k) (hg : 0 < g) :
    (-k) * deriv (fun z ↦ (k * s * cosh (s * (t - z)) + g * sinh (s * (t - z))) / (k * s * (k * s * sinh (s * t) + g * cosh (s * t)))) 0 = 1 := by
  have hder : HasDerivAt (fun z ↦ (k * s * cosh (s * (t - z)) + g * sinh (s * (t - z))) / (k * s * (k * s * sinh (s * t) + g * cosh (s * t)))) _ 0 :=
    (((((hasDerivAt_id' _).const_sub t).const_mul s).cosh.const_mul (k * s)).fun_add ((((hasDerivAt_id' _).const_sub t).const_mul s).sinh.const_mul g)).div_const (k * s * (k * s * sinh (s * t) + g * cosh (s * t)))
  rw [hder.deriv]
  field_simp
  ring

/-- At the back face, the conductive flux −k θ′(t) of the profile equals the heat transfer coefficient g times the temperature amplitude θ(t) there. -/
theorem back_face_flux_eq_heat_transfer (s t k g : ℝ) (hs : 0 < s) (ht : 0 < t) (hk : 0 < k) (hg : 0 < g) :
    (-k) * deriv (fun z ↦ (k * s * cosh (s * (t - z)) + g * sinh (s * (t - z))) / (k * s * (k * s * sinh (s * t) + g * cosh (s * t)))) t = g * ((k * s * cosh (s * (t - t)) + g * sinh (s * (t - t))) / (k * s * (k * s * sinh (s * t) + g * cosh (s * t)))) := by
  have hder : HasDerivAt (fun z ↦ (k * s * cosh (s * (t - z)) + g * sinh (s * (t - z))) / (k * s * (k * s * sinh (s * t) + g * cosh (s * t)))) _ t :=
    (((((hasDerivAt_id' _).const_sub t).const_mul s).cosh.const_mul (k * s)).fun_add ((((hasDerivAt_id' _).const_sub t).const_mul s).sinh.const_mul g)).div_const (k * s * (k * s * sinh (s * t) + g * cosh (s * t)))
  rw [hder.deriv]
  simp
  ring

/-- The value of the profile at the heated surface, θ(0), equals the transfer function Gs. -/
theorem surface_temperature_eq_transfer_function (s t k g Gs : ℝ) (hs : 0 < s) (ht : 0 < t) (hk : 0 < k) (hg : 0 < g)
    (eGs : Gs = (k * s + g * tanh (s * t)) / (k * s * (k * s * tanh (s * t) + g))) :
    (k * s * cosh (s * (t - 0)) + g * sinh (s * (t - 0))) / (k * s * (k * s * sinh (s * t) + g * cosh (s * t))) = Gs := by
  subst eGs
  simp only [Real.sinh_eq, Real.cosh_eq, Real.tanh_eq_sinh_div_cosh]
  field_simp
  ring

/-- The transfer function equals t/k times an expression that contains only the dimensionless quantities s t and g t/k. -/
theorem transfer_function_eq_scaled_form (s t k g Gs : ℝ) (hs : 0 < s) (ht : 0 < t) (hk : 0 < k) (hg : 0 < g)
    (eGs : Gs = (k * s + g * tanh (s * t)) / (k * s * (k * s * tanh (s * t) + g))) :
    Gs = t / k * ((s * t + g * t / k * tanh (s * t)) / (s * t * (s * t * tanh (s * t) + g * t / k))) := by
  subst eGs
  field_simp

end TransferFunctionOfAHeatedDie
